import Mathlib

/-!
# Lifetime of a barium oxide water getter in a leaking package

A barium oxide film of exposed area A and thickness X, binding N water molecules per unit volume, dries a package. Water at outside partial pressure p0 enters through a linear leak of conductance G (molecules per time and pressure) and crosses the spent layer, of constant permeability P, to a sharp reaction front at depth x, where the water pressure is zero. The film is the only sink; water dissolved in the spent layer is neglected. At cavity water pressure p, the pressure at depth z is p(1 − z/x), and the flux is −P times its z-derivative. Neglecting vapour storage in the cavity, the cavity pressure is pq = p0·G·x/(P·A + G·x), and the time to consume the film is tf = (N·A·X/p0)(1/G + X/(2·P·A)); both expressions are hypotheses below. The variable q is G·X/(P·A), the final layer resistance X/(P·A) divided by the leak resistance 1/G.
-/

open Real

namespace LifetimeOfABariumOxideWater

/-- For the linear pressure profile p(1 − z/x) in the spent layer, the water flux per unit area is P·p/x at every depth z. -/
theorem flux_of_linear_pressure_profile (x P p z : ℝ) (hx : 0 < x) (hP : 0 < P) (hp : 0 < p) (hz : 0 < z) :
    (-P) * deriv (fun z ↦ p * (1 - z / x)) z = P * p / x := by
  have hder : HasDerivAt (fun z ↦ p * (1 - z / x)) _ z :=
    (((hasDerivAt_id' _).div_const x).const_sub 1).const_mul p
  rw [hder.deriv]
  ring

/-- At the cavity pressure pq, the inflow through the leak, G(p0 − pq), equals the uptake of the film, P·A·pq/x. -/
theorem leak_inflow_equals_getter_uptake (x A G P p0 pq : ℝ) (hx : 0 < x) (hA : 0 < A) (hG : 0 < G) (hP : 0 < P) (hp0 : 0 < p0)
    (epq : pq = p0 * G * x / (P * A + G * x)) :
    G * (p0 - pq) = P * A * pq / x := by
  subst epq
  field_simp
  ring

/-- At the cavity pressure pq, the uptake of the film equals the outside pressure p0 divided by the sum of the leak resistance 1/G and the layer resistance x/(P·A). -/
theorem uptake_as_flow_through_series_resistances (x A G P p0 pq : ℝ) (hx : 0 < x) (hA : 0 < A) (hG : 0 < G) (hP : 0 < P) (hp0 : 0 < p0)
    (epq : pq = p0 * G * x / (P * A + G * x)) :
    P * A * pq / x = p0 / (1 / G + x / (P * A)) := by
  subst epq
  field_simp

/-- Doubling the film thickness with all other parameters fixed multiplies the lifetime tf by 4(1 + q)/(2 + q), where q = G·X/(P·A) belongs to the original thickness. -/
theorem lifetime_ratio_for_doubled_thickness (X N A G P p0 tf : ℝ) (hX : 0 < X) (hN : 0 < N) (hA : 0 < A) (hG : 0 < G) (hP : 0 < P)
    (hp0 : 0 < p0) (etf : tf = N * A * X / p0 * (1 / G + X / (2 * P * A))) :
    N * A * (2 * X) / p0 * (1 / G + 2 * X / (2 * P * A)) / tf = 4 * (1 + G * X / (P * A)) / (2 + G * X / (P * A)) := by
  subst etf
  field_simp
  ring

/-- For a positive resistance ratio q, the lifetime factor 4(1 + q)/(2 + q) for doubled thickness has the derivative 4/(2 + q)² with respect to q. -/
theorem derivative_of_lifetime_ratio (q : ℝ) (hq : 0 < q) :
    deriv (fun q ↦ 4 * (1 + q) / (2 + q)) q = 4 / (2 + q) ^ 2 := by
  have hder : HasDerivAt (fun q ↦ 4 * (1 + q) / (2 + q)) _ q :=
    (((hasDerivAt_id' _).const_add 1).const_mul 4).fun_div ((hasDerivAt_id' _).const_add 2) (by positivity)
  rw [hder.deriv]
  ring

end LifetimeOfABariumOxideWater
